import Mathlib

/-!
# The Amovilli–Mennucci solvent factor for the dispersion energy of solvation

A solute in a cavity interacts with a dielectric solvent through second-order Coulomb coupling (atomic units). The solvent has refractive index nn, characteristic excitation energy II and permittivity ee = 1 + (nn² − 1)·II²/(II² + w²) at imaginary frequency i·w. Excitation energies of solute and solvent are p and q. With the solute's excitation energies replaced by a mean value Om, and the surface charge calculated from the source field alone, the dispersion energy is −F·Q/2. F is the solvent factor; Q depends on the cavity and the solute's ground state. In a spherical cavity of radius aa, ll is the multipole order, and the dipole part of Q is Om·alA/aa³, where alA is the solute's mean static polarizability. A dilute solvent has number density Nb and molecular polarizability alB, with nn² − 1 = 4π·Nb·alB to first order.
-/

open Real

namespace TheAmovilliMennucciSolventFactorFor

/-- For positive w and distinct positive excitation energies p and q, the Casimir–Polder integrand p·q/((p² + w²)(q² + w²)) equals p·q/(q² − p²) times the difference 1/(p² + w²) − 1/(q² + w²). -/
theorem casimir_polder_integrand_partial_fractions (w p q : ℝ) (hw : 0 < w) (hp : 0 < p) (hq : 0 < q) (hne : q ^ 2 - p ^ 2 ≠ 0) :
    p * q / ((p ^ 2 + w ^ 2) * (q ^ 2 + w ^ 2)) = p * q / (q ^ 2 - p ^ 2) * (1 / (p ^ 2 + w ^ 2) - 1 / (q ^ 2 + w ^ 2)) := by
  field_simp
  ring

/-- The solvent factor (nn² − 1)·II/(nn·(Om + nn·II)) equals the Amovilli–Mennucci form (nn² − 1)/(nn·(nn + Om/II)). -/
theorem solvent_factor_in_terms_of_excitation_energy_ratio (nn II Om : ℝ) (hnn : 0 < nn) (hII : 0 < II) (hOm : 0 < Om) :
    (nn ^ 2 - 1) * II / (nn * (Om + nn * II)) = (nn ^ 2 - 1) / (nn * (nn + Om / II)) := by
  field_simp
  ring

/-- The product of −1/2, the dilute-solvent factor 4π·Nb·alB·II/(II + Om) and the dipole part Om·alA/aa³ of Q equals −2π·Nb·alA·alB·Om·II/(aa³·(Om + II)). -/
theorem dipole_dispersion_energy_in_dilute_solvent (II Om aa Nb alA alB : ℝ) (hII : 0 < II) (hOm : 0 < Om) (haa : 0 < aa) (hNb : 0 < Nb)
    (halA : 0 < alA) (halB : 0 < alB) :
    (-(1 / 2)) * (4 * π * Nb * alB * II / (II + Om)) * Om * alA / aa ^ 3 = (-2) * π * Nb * alA * alB * Om * II / (aa ^ 3 * (Om + II)) := by
  field_simp
  ring

/-- For ll > 0 and c = (ll + 1)/(2·ll + 1), the amplitude A = c·(ee − 1)/(1 + c·(ee − 1)) satisfies ll + 1 + ll·A = ee·(ll + 1)·(1 − A). This equation expresses continuity of the normal displacement at the sphere, with the surface charge's own field included, when the reaction potential there is −A times the source potential. -/
theorem sphere_reaction_amplitude_satisfies_displacement_continuity (ee ll : ℝ) (hee : 0 < ee) (hll : 0 < ll)
    (hne : 1 + (ll + 1) / (2 * ll + 1) * (ee - 1) ≠ 0) :
    ll + 1 + ll * ((ll + 1) / (2 * ll + 1)) * (ee - 1) / (1 + (ll + 1) / (2 * ll + 1) * (ee - 1)) = ee * (ll + 1) * (1 - (ll + 1) / (2 * ll + 1) * (ee - 1) / (1 + (ll + 1) / (2 * ll + 1) * (ee - 1))) := by
  grind

end TheAmovilliMennucciSolventFactorFor
